import Mathlib

/-!
# 1s trial energy of a carrier at a screened dopant

A carrier with isotropic effective mass m moves in three dimensions and is attracted by a dopant at r = 0 through the screened Coulomb potential V(r) = −(ħ²/(m·a))·exp(−q·r)/r. Here a is the effective Bohr radius and q is the inverse of the screening length. The carrier is described by the normalised 1s trial function exp(−r/b)/√(π·b³) with trial radius b. The lengths a and b and the inverse length q are positive. In units of ħ²/m, the mean kinetic energy in this state is 1/(2·b²) and the mean potential energy is −4/(a·b·(2 + q·b)²). These two averages are taken as given.
-/

open Real

namespace STrialEnergyOfACarrier

/-- The sum of the mean kinetic and potential energies, in units of ħ²/m, equals the kinetic energy 1/(2b²) times the factor 1 − 8b/(a(2 + qb)²). -/
theorem trial_energy_eq_kinetic_factored (b q a : ℝ) (hb : 0 < b) (hq : 0 < q) (ha : 0 < a) :
    1 / (2 * b ^ 2) - 4 / (a * b * (2 + q * b) ^ 2) = (1 - 8 * b / (a * (2 + q * b) ^ 2)) / (2 * b ^ 2) := by
  field_simp
  ring

/-- The ratio of the mean kinetic energy to the magnitude of the mean potential energy, a(2 + qb)²/(8b), equals qa plus the term a(2 − qb)²/(8b). -/
theorem kinetic_to_potential_ratio_eq_qa_add_square_term (b q a : ℝ) (hb : 0 < b) (hq : 0 < q) (ha : 0 < a) :
    a * (2 + q * b) ^ 2 / (8 * b) = q * a + a * (2 - q * b) ^ 2 / (8 * b) := by
  field_simp
  ring

end STrialEnergyOfACarrier
